import Mathlib

/-!
# Two-band correction to the decay constant in direct tunnelling through an oxide

An electron tunnels through a gate oxide at constant energy and zero parallel wave vector, treated at leading WKB order. Here u > 0 is its energy depth below the oxide's conduction-band edge, G > 0 is the band gap, and M > 0 is the band-edge effective mass.

In a model with conduction and valence bands coupled linearly in wave number through a velocity v, the decay constant κ inside the gap obeys ħ²κ² = u(G − u)/v². Matching the curvature at the conduction edge fixes v² = G/(2M). A parabolic band instead gives κ₀ = √(2Mu)/ħ. To first order in u/G,

κ = (√(2M)/ħ)·[√u − (√u)³/(2G)].

Apart from the common factor √(2M)/ħ, √u is thus the parabolic term and (√u)³/(2G) is the first correction, which is subtracted from it.
-/

open Real

namespace TwoBandCorrectionToTheDecay

/-- With v² = G/(2M), the two-band expression u(G − u)/v² for ħ²κ² equals 2Mu(1 − u/G), the parabolic value 2Mu multiplied by 1 − u/G. -/
theorem two_band_decay_constant_squared_in_terms_of_mass (u M G : ℝ) (hu : 0 < u) (hM : 0 < M) (hG : 0 < G) :
    u * (G - u) / (G / (2 * M)) = 2 * M * u * (1 - u / G) := by
  field_simp

/-- The derivative of the first correction (√u)³/(2G) with respect to the depth u, divided by the derivative of the parabolic term √u (taken to be nonzero), equals 3u/(2G). This is three times the ratio u/(2G) of the terms themselves. -/
theorem differentiation_triples_relative_size_of_correction (u G : ℝ) (hu : 0 < u) (hG : 0 < G) (hne : deriv (fun u ↦ √u) u ≠ 0) :
    deriv (fun u ↦ (√u) ^ 3 / (2 * G)) u / deriv (fun u ↦ √u) u = 3 * u / (2 * G) := by
  have hder1 : HasDerivAt (fun u ↦ (√u) ^ 3 / (2 * G)) _ u :=
    (((hasDerivAt_id' _).sqrt (by positivity)).fun_pow 3).div_const (2 * G)
  have hder2 : HasDerivAt (fun u ↦ √u) _ u :=
    (hasDerivAt_id' _).sqrt (by positivity)
  rw [hder1.deriv, hder2.deriv]
  field_simp
  rw [Real.sq_sqrt (by positivity)]
  ring

end TwoBandCorrectionToTheDecay
